import Mathlib

/-!
# One strain harmonic at the free surface above a screw dislocation array

A crystalline layer of thickness H lies on a substrate with the same shear modulus; both are isotropic and linearly elastic. The interface z = 0 holds a periodic array of straight screw dislocations parallel to y, and the upper face z = H is free of traction. The displacement points along y and depends only on x, the coordinate in the interface perpendicular to the lines, and on the height z. One of its Fourier harmonics in the layer is s0·exp(−kH)·cosh(k(H − z))·sin(kx). Here k is the wavenumber of the harmonic, 2πn/D for line spacing D and a positive integer n, and s0 is the coefficient of sin(kx) in the displacement jump across the interface (value above minus value below).
-/

open Real

namespace OneStrainHarmonicAtTheFree

/-- The derivative of the displacement harmonic with respect to z is zero at the free surface z = H. -/
theorem displacement_harmonic_z_deriv_zero_at_free_surface (x H s0 k : ℝ) (hx : 0 < x) (hH : 0 < H) (hs0 : 0 < s0) (hk : 0 < k) :
    deriv (fun z ↦ s0 * exp ((-k) * H) * cosh (k * (H - z)) * sin (k * x)) H = 0 := by
  have hder : HasDerivAt (fun z ↦ s0 * exp ((-k) * H) * cosh (k * (H - z)) * sin (k * x)) _ H :=
    ((((hasDerivAt_id' _).const_sub H).const_mul k).cosh.const_mul (s0 * exp ((-k) * H))).mul_const (sin (k * x))
  rw [hder.deriv]
  norm_num

/-- At the free surface z = H, the derivative of the displacement harmonic with respect to x, which is its engineering shear strain γ_xy, equals k·s0·exp(−kH)·cos(kx). -/
theorem surface_shear_strain_of_displacement_harmonic (x H s0 k : ℝ) (hx : 0 < x) (hH : 0 < H) (hs0 : 0 < s0) (hk : 0 < k) :
    deriv (fun x ↦ s0 * exp ((-k) * H) * cosh (k * (H - H)) * sin (k * x)) x = k * s0 * exp ((-k) * H) * cos (k * x) := by
  have hder : HasDerivAt (fun x ↦ s0 * exp ((-k) * H) * cosh (k * (H - H)) * sin (k * x)) _ x :=
    ((hasDerivAt_id' _).const_mul k).sin.const_mul (s0 * exp ((-k) * H) * cosh (k * (H - H)))
  rw [hder.deriv]
  simp
  ring

end OneStrainHarmonicAtTheFree
